import Mathlib

/-!
# Output power and efficiency of a class B transistor with an ohmic knee

A class B transistor carries a half-wave cosine drain current. Its load network presents the resistance RL at the fundamental frequency and a short circuit at all higher harmonics. The on-resistance ro limits the drain current to at most the drain voltage divided by ro. The drive is set to the largest peak current that this limit permits, 2Vs/(RL + 2ro), which is assumed to lie within the transistor's maximum current. Vs is the supply voltage, equal to the mean drain voltage.

The output power is then Vs²RL/(2(RL + 2ro)²), and the power from the supply is 2Vs²/(π(RL + 2ro)). The ratio u = RL/(RL + 2ro) is the amplitude of the fundamental drain voltage divided by Vs. The greatest output power over all RL, at fixed Vs and ro, is Vs²/(16ro).
-/

open Real

namespace OutputPowerAndEfficiencyOfA

/-- The drain efficiency, which is the output power divided by the supply power, equals (π/4)·RL/(RL + 2ro). -/
theorem drain_efficiency_eq (Vs RL ro : ℝ) (hVs : 0 < Vs) (hRL : 0 < RL) (hro : 0 < ro) :
    Vs ^ 2 * RL / (2 * (RL + 2 * ro) ^ 2) / (2 * Vs ^ 2 / (π * (RL + 2 * ro))) = π / 4 * RL / (RL + 2 * ro) := by
  field_simp
  ring

/-- The derivative of the output power with respect to the load resistance RL, at fixed Vs and ro, is Vs²(2ro − RL)/(2(RL + 2ro)³). -/
theorem deriv_output_power_wrt_load_resistance (Vs RL ro : ℝ) (hVs : 0 < Vs) (hRL : 0 < RL) (hro : 0 < ro) :
    deriv (fun RL ↦ Vs ^ 2 * RL / (2 * (RL + 2 * ro) ^ 2)) RL = Vs ^ 2 * (2 * ro - RL) / (2 * (RL + 2 * ro) ^ 3) := by
  have hder : HasDerivAt (fun RL ↦ Vs ^ 2 * RL / (2 * (RL + 2 * ro) ^ 2)) _ RL :=
    ((hasDerivAt_id' _).const_mul (Vs ^ 2)).fun_div ((((hasDerivAt_id' _).add_const (2 * ro)).fun_pow 2).const_mul 2) (by positivity)
  rw [hder.deriv]
  field_simp
  ring

/-- The output power divided by its greatest value Vs²/(16ro) equals 4u(1 − u), where u = RL/(RL + 2ro) is the relative voltage amplitude. -/
theorem relative_output_power_eq (Vs RL ro : ℝ) (hVs : 0 < Vs) (hRL : 0 < RL) (hro : 0 < ro) :
    Vs ^ 2 * RL / (2 * (RL + 2 * ro) ^ 2) / (Vs ^ 2 / (16 * ro)) = 4 * (RL / (RL + 2 * ro)) * (1 - RL / (RL + 2 * ro)) := by
  field_simp
  ring

/-- The supply power minus the output power, which is the power dissipated in the transistor, equals (Vs²/ro)(1 − u)(1/π − u/4) with u = RL/(RL + 2ro). -/
theorem dissipated_power_eq (Vs RL ro : ℝ) (hVs : 0 < Vs) (hRL : 0 < RL) (hro : 0 < ro) :
    2 * Vs ^ 2 / (π * (RL + 2 * ro)) - Vs ^ 2 * RL / (2 * (RL + 2 * ro) ^ 2) = Vs ^ 2 / ro * (1 - RL / (RL + 2 * ro)) * (1 / π - RL / (4 * (RL + 2 * ro))) := by
  field_simp
  ring

end OutputPowerAndEfficiencyOfA
